import Mathlib

/-!
# Relaxation and equilibrium occupancy of an interface trap

After a gate step, a trap at a semiconductor–oxide interface exchanges electrons and holes with the bands at constant rates. It holds at most one electron (degeneracy factor one). Carriers obey Boltzmann statistics and share one Fermi level.

In the first two theorems, kn and kp are the electron and hole capture rates (coefficient times interface density); in the others, the capture coefficients alone. gn and gp are the emission rates, t is the time since the step, tauS the time constant; fi, fS and finS are the trap occupancies initially, at t and finally.

xc, xv, xt and xf are the conduction and valence band edges, trap level and Fermi level, each divided by kT. Mc and Mv are the bands' effective densities of states, fF the Fermi occupancy. un is the interface electron density; u1 and w1 are the electron and hole densities for xf = xt.
-/

open Real

namespace RelaxationAndEquilibriumOccupancyOfAn

/-- The time derivative of the exponentially relaxing occupancy equals the filling rate of the empty trap times the probability that it is empty, minus the emptying rate of the filled trap times the probability that it is filled. -/
theorem exponential_relaxation_satisfies_rate_equation (kn kp gn gp t fi tauS finS fS : ℝ) (hkn : 0 < kn) (hkp : 0 < kp) (hgn : 0 < gn)
    (hgp : 0 < gp) (ht : 0 < t) (hfi : 0 < fi) (etauS : tauS = 1 / (kn + kp + gn + gp))
    (efinS : finS = (kn + gp) * tauS) (efS : fS = finS + (fi - finS) * exp ((-t) / tauS)) :
    deriv (fun t ↦ (kn + gp) * (1 / (kn + kp + gn + gp)) + (fi - (kn + gp) * (1 / (kn + kp + gn + gp))) * exp ((-t) / (1 / (kn + kp + gn + gp)))) t = (kn + gp) * (1 - fS) - (kp + gn) * fS := by
  subst efS efinS etauS
  have hder : HasDerivAt (fun t ↦ (kn + gp) * (1 / (kn + kp + gn + gp)) + (fi - (kn + gp) * (1 / (kn + kp + gn + gp))) * exp ((-t) / (1 / (kn + kp + gn + gp)))) _ t :=
    (((hasDerivAt_id' _).fun_neg.div_const (1 / (kn + kp + gn + gp))).exp.const_mul (fi - (kn + gp) * (1 / (kn + kp + gn + gp)))).const_add ((kn + gp) * (1 / (kn + kp + gn + gp)))
  rw [hder.deriv]
  field_simp
  ring

/-- At time zero, the exponentially relaxing occupancy equals the initial occupancy fi. -/
theorem relaxing_occupancy_starts_at_initial_value (kn kp gn gp fi : ℝ) (hkn : 0 < kn) (hkp : 0 < kp) (hgn : 0 < gn) (hgp : 0 < gp)
    (hfi : 0 < fi) :
    (kn + gp) * (1 / (kn + kp + gn + gp)) + (fi - (kn + gp) * (1 / (kn + kp + gn + gp))) * exp ((-0) / (1 / (kn + kp + gn + gp))) = fi := by
  norm_num

/-- The electron emission rate that balances electron capture at the Fermi occupancy equals the electron capture coefficient times the electron density for a Fermi level at the trap level. -/
theorem electron_emission_rate_from_detailed_balance (kn xc xt xf Mc fF : ℝ) (hkn : 0 < kn) (hMc : 0 < Mc)
    (efF : fF = 1 / (1 + exp (xt - xf))) :
    kn * Mc * exp (-(xc - xf)) * (1 - fF) / fF = kn * Mc * exp (-(xc - xt)) := by
  subst efF
  simp only [Real.exp_add, Real.exp_sub, Real.exp_neg]
  field_simp
  ring

/-- The hole emission rate that balances hole capture at the Fermi occupancy equals the hole capture coefficient times the hole density for a Fermi level at the trap level. -/
theorem hole_emission_rate_from_detailed_balance (kp xt xf xv Mv fF : ℝ) (hkp : 0 < kp) (hMv : 0 < Mv) (hne : 1 - fF ≠ 0)
    (efF : fF = 1 / (1 + exp (xt - xf))) :
    kp * Mv * exp (-(xf - xv)) * fF / (1 - fF) = kp * Mv * exp (-(xt - xv)) := by
  subst efF
  simp only [Real.exp_add, Real.exp_sub, Real.exp_neg]
  field_simp
  ring

/-- With the emission rates from detailed balance and the interface hole density u1·w1/un, the final occupancy equals un/(un + u1), whatever the capture coefficients. -/
theorem final_occupancy_independent_of_capture_coefficients (kn kp un u1 w1 : ℝ) (hkn : 0 < kn) (hkp : 0 < kp) (hun : 0 < un) (hu1 : 0 < u1)
    (hw1 : 0 < w1) :
    (kn * un + kp * w1) / (kn * (un + u1) + kp * (u1 * w1 / un + w1)) = un / (un + u1) := by
  field_simp
  ring

end RelaxationAndEquilibriumOccupancyOfAn
